import Mathlib

/-!
# Effective resistance of a gate line as a function of contact position

A uniform line without inductance has end-to-end resistance R and evenly spread, lossless capacitance C to ground. It is contacted at the fraction a of its length, which divides it into two open-ended arms. For one arm, b is its length and v the distance from the contact, both in units of the full line length. At angular frequency ω, the voltage divided by the contact voltage V₀ is cosh(γ(b − v))/cosh(γb), with γ² = jωRC. Minus its v-derivative at v = 0 is R/V₀ times the current entering the arm. In the first theorem, a positive real number g takes the place of the complex γ. Adding the arms' admittances and taking the low-frequency limit of the real part of the input impedance gives the effective resistance, R_eff/R = (1 − 3a(1 − a))/3. The voltage profile and this expression are taken as given.
-/

open Real

namespace EffectiveResistanceOfAGateLine

/-- For real g > 0 and arm length b > 0, minus the derivative with respect to v of the normalized voltage profile cosh(g(b − v))/cosh(gb), taken at the contact v = 0, equals g·tanh(gb). -/
theorem arm_voltage_profile_slope_at_contact (b g : ℝ) (hb : 0 < b) (hg : 0 < g) :
    -deriv (fun v ↦ cosh (g * (b - v)) / cosh (g * b)) 0 = g * tanh (g * b) := by
  have hder : HasDerivAt (fun v ↦ cosh (g * (b - v)) / cosh (g * b)) _ 0 :=
    (((hasDerivAt_id' _).const_sub b).const_mul g).cosh.div_const (cosh (g * b))
  rw [hder.deriv]
  simp only [Real.sinh_eq, Real.cosh_eq, Real.tanh_eq_sinh_div_cosh]
  field_simp
  ring

/-- For a contact position a > 0, the expression (1 − 3a(1 − a))/3 for R_eff/R equals 1/12 plus (a − 1/2)², the squared fractional distance of the contact from the centre of the line. -/
theorem effective_resistance_completed_square (a : ℝ) (ha : 0 < a) :
    (1 - 3 * a * (1 - a)) / 3 = 1 / 12 + (a - 1 / 2) ^ 2 := by
  ring

end EffectiveResistanceOfAGateLine
